import Mathlib

/-!
# Supercurrent in a quantum Hall bilayer condensate

Two electron layers at total Landau level filling 1, without tunnelling, form a condensate with relative phase θ. The premise is that, for small Q, the energy per unit area contains u = S|Q|²/2, where Q = ∇θ + (e/ħ)(A₁ − A₂) is gauge invariant. A layer's supercurrent is minus the derivative of u with respect to its vector potential. With the Josephson relation, the supercurrent jₛ in layer 1 obeys ∂jₛ/∂t = (e²S/ħ²)(E₁ − E₂), where E₁ and E₂ are the layers' electric fields.

The theorems treat one in-plane component: gr is that component of ∇θ, and Aa and Ab are those of the vector potentials A₁ and A₂. Ss is the stiffness S, ee the elementary charge e, and hb is ħ = h/(2π). In the last theorem, t is time and E₁ − E₂ = exp(st), with unit amplitude and growth rate s.
-/

open Real

namespace SupercurrentInAQuantumHallBilayer

/-- Minus the derivative of the stiffness energy density SQ²/2 with respect to the vector potential of layer 1, the supercurrent in that layer, equals −(eS/ħ)Q. -/
theorem supercurrent_in_first_layer (Aa Ab gr hb ee Ss : ℝ) (hhb : 0 < hb) (hee : 0 < ee) (hSs : 0 < Ss) :
    -deriv (fun Aa ↦ Ss / 2 * (gr + ee / hb * (Aa - Ab)) ^ 2) Aa = (-ee) * Ss / hb * (gr + ee / hb * (Aa - Ab)) := by
  have hder : HasDerivAt (fun Aa ↦ Ss / 2 * (gr + ee / hb * (Aa - Ab)) ^ 2) _ Aa :=
    (((((hasDerivAt_id' _).sub_const Ab).const_mul (ee / hb)).const_add gr).fun_pow 2).const_mul (Ss / 2)
  rw [hder.deriv]
  ring

/-- Minus the derivative of the stiffness energy density SQ²/2 with respect to the vector potential of layer 2, the supercurrent in that layer, equals +(eS/ħ)Q. -/
theorem supercurrent_in_second_layer (Aa Ab gr hb ee Ss : ℝ) (hhb : 0 < hb) (hee : 0 < ee) (hSs : 0 < Ss) :
    -deriv (fun Ab ↦ Ss / 2 * (gr + ee / hb * (Aa - Ab)) ^ 2) Ab = ee * Ss / hb * (gr + ee / hb * (Aa - Ab)) := by
  have hder : HasDerivAt (fun Ab ↦ Ss / 2 * (gr + ee / hb * (Aa - Ab)) ^ 2) _ Ab :=
    (((((hasDerivAt_id' _).const_sub Aa).const_mul (ee / hb)).const_add gr).fun_pow 2).const_mul (Ss / 2)
  rw [hder.deriv]
  ring

/-- For a growth rate s > 0, the supercurrent (e²/h) g exp(st) with g = 2πS/(ħs) has the time derivative (e²S/ħ²) exp(st). -/
theorem time_derivative_of_exponentially_growing_supercurrent (t hb ee Ss s : ℝ) (hhb : 0 < hb) (hee : 0 < ee) (hSs : 0 < Ss) (hs : 0 < s) :
    deriv (fun t ↦ ee ^ 2 / (2 * π * hb) * (2 * π * Ss / (hb * s)) * exp (s * t)) t = ee ^ 2 * Ss / hb ^ 2 * exp (s * t) := by
  have hder : HasDerivAt (fun t ↦ ee ^ 2 / (2 * π * hb) * (2 * π * Ss / (hb * s)) * exp (s * t)) _ t :=
    ((hasDerivAt_id' _).const_mul s).exp.const_mul (ee ^ 2 / (2 * π * hb) * (2 * π * Ss / (hb * s)))
  rw [hder.deriv]
  field_simp

end SupercurrentInAQuantumHallBilayer
